import Mathlib

/-!
# Evaporation and pumping of a fluoride residue: removal rate, regimes and scaling

A fluoride residue of area A evaporates into a pumped chamber of volume Vq. Everything is at one temperature, with th = kT. The vapour is a uniform ideal gas of number density n, bare walls are inert, and a fraction a of molecules striking the residue condenses. The balance is Vq·dn/dt = Cq(nq − n) − Sq·n, with nq the saturation density, Sq the pumping speed, Cq = avA/4 the surface conductance and v the mean molecular speed. The steady removal rate is R, and xq = Sq/Cq. Further, yq is the conductance at a changed residue area, mq the molecular mass, Aq = aA, and Hq the constant evaporation enthalpy per molecule. In apparent_activation_energy, Cq instead means the conductance divided by √th. The symbol tq is time in filling_density_solves_balance, but time divided by τ = Vq/(Sq + Cq) in surface_loss_during_filling.
-/

open Real

namespace EvaporationAndPumpingOfAFluoride

/-- The pumped flow at the steady density n∞ = nq·Cq/(Sq + Cq) equals R = nq/(1/Sq + 1/Cq), the saturation density divided by the sum of the pump and surface resistances. -/
theorem steady_rate_as_series_resistances (nq Sq Cq : ℝ) (hnq : 0 < nq) (hSq : 0 < Sq) (hCq : 0 < Cq) :
    Sq * nq * Cq / (Sq + Cq) = nq / (1 / Sq + 1 / Cq) := by
  field_simp
  ring

/-- At the density n∞ = nq·Cq/(Sq + Cq), net evaporation through a surface conductance yq minus the pumped flow equals (yq − Cq)(nq − n∞). -/
theorem balance_at_steady_density_with_changed_conductance (nq Sq Cq yq : ℝ) (hnq : 0 < nq) (hSq : 0 < Sq) (hCq : 0 < Cq) (hyq : 0 < yq) :
    yq * (nq - nq * Cq / (Sq + Cq)) - Sq * nq * Cq / (Sq + Cq) = (yq - Cq) * (nq - nq * Cq / (Sq + Cq)) := by
  field_simp
  ring

/-- The scaled rate R/(nq·Sq) = 1/(1 + xq) equals 1 − xq plus the exact remainder xq²/(1 + xq). -/
theorem pump_limited_expansion_with_remainder (xq : ℝ) (hxq : 0 < xq) :
    1 / (1 + xq) = 1 - xq + xq ^ 2 / (1 + xq) := by
  field_simp
  ring

/-- The scaled rate R/(nq·Cq) = xq/(1 + xq) equals 1 − 1/xq plus the exact remainder 1/(xq(1 + xq)). -/
theorem evaporation_limited_expansion_with_remainder (xq : ℝ) (hxq : 0 < xq) :
    xq / (1 + xq) = 1 - 1 / xq + 1 / (xq * (1 + xq)) := by
  field_simp
  ring

/-- The pump-limited rate nq·Sq exceeds the steady rate R by the relative amount nq·Sq/R − 1 = Sq/Cq. -/
theorem pump_limited_asymptote_relative_error (Sq Cq : ℝ) (hSq : 0 < Sq) (hCq : 0 < Cq) :
    Sq * (1 / Sq + 1 / Cq) - 1 = Sq / Cq := by
  field_simp
  ring

/-- The evaporation-limited rate nq·Cq exceeds the steady rate R by the relative amount nq·Cq/R − 1 = Cq/Sq. -/
theorem evaporation_limited_asymptote_relative_error (Sq Cq : ℝ) (hSq : 0 < Sq) (hCq : 0 < Cq) :
    Cq * (1 / Sq + 1 / Cq) - 1 = Cq / Sq := by
  field_simp
  ring

/-- With the surface resistance written as √(2π·mq/th)/Aq, the logarithmic derivative of R/nq with respect to ln mq, at fixed th, Sq and Aq, is −x/(2(1 + x)). Here x = Sq·√(2π·mq/th)/Aq is the ratio of pumping speed to surface conductance. -/
theorem mass_scaling_exponent_of_rate (mq th Sq Aq : ℝ) (hmq : 0 < mq) (hth : 0 < th) (hSq : 0 < Sq) (hAq : 0 < Aq) :
    mq * deriv (fun mq ↦ log (1 / (1 / Sq + √(2 * π * mq / th) / Aq))) mq = (-(Sq * √(2 * π * mq / th) / Aq)) / (2 * (1 + Sq * √(2 * π * mq / th) / Aq)) := by
  have hder : HasDerivAt (fun mq ↦ log (1 / (1 / Sq + √(2 * π * mq / th) / Aq))) _ mq :=
    ((hasDerivAt_const _ 1).fun_div ((((((hasDerivAt_id' _).const_mul (2 * π)).div_const th).sqrt (by positivity)).div_const Aq).const_add (1 / Sq)) (by positivity)).log (by positivity)
  rw [hder.deriv]
  grind

/-- For a saturation density proportional to exp(−Hq/th)/th, a surface conductance Cq·√th and a fixed pumping speed, the apparent activation energy th²·d(ln R)/d(th) equals Hq − th + (th/2)·x/(1 + x), where x = Sq/(Cq·√th). -/
theorem apparent_activation_energy (th Sq Cq Hq : ℝ) (hth : 0 < th) (hSq : 0 < Sq) (hCq : 0 < Cq) (hHq : 0 < Hq) :
    th ^ 2 * deriv (fun th ↦ log (exp ((-Hq) / th) / th / (1 / Sq + 1 / (Cq * √th)))) th = Hq - th + th / 2 * (Sq / (Cq * √th)) / (1 + Sq / (Cq * √th)) := by
  have hder : HasDerivAt (fun th ↦ log (exp ((-Hq) / th) / th / (1 / Sq + 1 / (Cq * √th)))) _ th :=
    ((((hasDerivAt_const _ (-Hq)).fun_div (hasDerivAt_id' _) (by positivity)).exp.fun_div (hasDerivAt_id' _) (by positivity)).fun_div (((hasDerivAt_const _ 1).fun_div (((hasDerivAt_id' _).sqrt (by positivity)).const_mul Cq) (by positivity)).const_add (1 / Sq)) (by positivity)).log (by positivity)
  rw [hder.deriv]
  field_simp
  rw [Real.sq_sqrt (by positivity)]
  ring

/-- The density n = n∞(1 − exp(−(Sq + Cq)·tq/Vq)), with n∞ = nq·Cq/(Sq + Cq), satisfies the balance Vq·dn/dtq = Cq·nq − (Sq + Cq)·n at every positive time tq. -/
theorem filling_density_solves_balance (nq Sq Cq Vq tq : ℝ) (hnq : 0 < nq) (hSq : 0 < Sq) (hCq : 0 < Cq) (hVq : 0 < Vq)
    (htq : 0 < tq) :
    Vq * deriv (fun tq ↦ nq * Cq / (Sq + Cq) * (1 - exp ((-(Sq + Cq)) * tq / Vq))) tq = Cq * nq - (Sq + Cq) * nq * Cq / (Sq + Cq) * (1 - exp ((-(Sq + Cq)) * tq / Vq)) := by
  have hder : HasDerivAt (fun tq ↦ nq * Cq / (Sq + Cq) * (1 - exp ((-(Sq + Cq)) * tq / Vq))) _ tq :=
    ((((hasDerivAt_id' _).const_mul (-(Sq + Cq))).div_const Vq).exp.const_sub 1).const_mul (nq * Cq / (Sq + Cq))
  rw [hder.deriv]
  field_simp
  ring

/-- At the density n = n∞(1 − exp(−tq)), with tq the time in units of τ, the net loss from the residue Cq(nq − n) equals the steady rate R times 1 + exp(−tq)·Cq/Sq. -/
theorem surface_loss_during_filling (nq Sq Cq tq : ℝ) (hnq : 0 < nq) (hSq : 0 < Sq) (hCq : 0 < Cq) (htq : 0 < tq) :
    Cq * (nq - nq * Cq / (Sq + Cq) * (1 - exp (-tq))) = nq / (1 / Sq + 1 / Cq) * (1 + exp (-tq) * Cq / Sq) := by
  field_simp
  ring

end EvaporationAndPumpingOfAFluoride
